import Mathlib

/-!
# Error coefficients for the MOSFET parameters inferred from one operating point

A conducting MOSFET is modelled as a channel with current K[(V_G − V_T)x − x²/2] in series with a drift resistance R. Here x is the internal potential between them, V_G the gate voltage and V_T the threshold voltage. Voltages refer to the source, and the gate current is zero.

The data, assumed positive, are the drain voltage vi (V), drain current ji (I), output conductance gi (g = ∂I/∂V) and transconductance mi (m = ∂I/∂V_G). Inverting the model gives x = 2(I − gV)/m, R = (V − x)/I and V_T − V_G = −x(1 + g/m), taken here as given. The symbols xf and Rf denote these values of x and R.

The theorems give first-order error coefficients: derivatives of these formulas with respect to I, g or m, with the other data fixed.
-/

open Real

namespace ErrorCoefficientsForTheMosfetParameters

/-- The derivative of the inferred internal potential x = 2(I − gV)/m with respect to the drain current I is 2/m. -/
theorem internal_potential_deriv_current (ji gi mi vi : ℝ) (hji : 0 < ji) (hgi : 0 < gi) (hmi : 0 < mi) (hvi : 0 < vi) :
    deriv (fun ji ↦ 2 * (ji - gi * vi) / mi) ji = 2 / mi := by
  have hder : HasDerivAt (fun ji ↦ 2 * (ji - gi * vi) / mi) _ ji :=
    (((hasDerivAt_id' _).sub_const (gi * vi)).const_mul 2).div_const mi
  rw [hder.deriv]
  ring

/-- The derivative of the inferred internal potential x with respect to the output conductance g is −2V/m. -/
theorem internal_potential_deriv_output_conductance (ji gi mi vi : ℝ) (hji : 0 < ji) (hgi : 0 < gi) (hmi : 0 < mi) (hvi : 0 < vi) :
    deriv (fun gi ↦ 2 * (ji - gi * vi) / mi) gi = (-2) * vi / mi := by
  have hder : HasDerivAt (fun gi ↦ 2 * (ji - gi * vi) / mi) _ gi :=
    ((((hasDerivAt_id' _).mul_const vi).const_sub ji).const_mul 2).div_const mi
  rw [hder.deriv]
  ring

/-- The derivative of the inferred internal potential x with respect to the transconductance m is −x/m. -/
theorem internal_potential_deriv_transconductance (ji gi mi vi xf : ℝ) (hji : 0 < ji) (hgi : 0 < gi) (hmi : 0 < mi) (hvi : 0 < vi)
    (exf : xf = 2 * (ji - gi * vi) / mi) :
    deriv (fun mi ↦ 2 * (ji - gi * vi) / mi) mi = (-xf) / mi := by
  subst exf
  have hder : HasDerivAt (fun mi ↦ 2 * (ji - gi * vi) / mi) _ mi :=
    (hasDerivAt_const _ (2 * (ji - gi * vi))).fun_div (hasDerivAt_id' _) (by positivity)
  rw [hder.deriv]
  ring

/-- The derivative of the inferred drift resistance R = (V − x)/I, with x = 2(I − gV)/m, with respect to the drain current I is −(2/m + R)/I. -/
theorem drift_resistance_deriv_current (ji gi mi vi xf Rf : ℝ) (hji : 0 < ji) (hgi : 0 < gi) (hmi : 0 < mi) (hvi : 0 < vi)
    (exf : xf = 2 * (ji - gi * vi) / mi) (eRf : Rf = (vi - xf) / ji) :
    deriv (fun ji ↦ (vi - 2 * (ji - gi * vi) / mi) / ji) ji = (-(2 / mi + Rf)) / ji := by
  subst eRf exf
  have hder : HasDerivAt (fun ji ↦ (vi - 2 * (ji - gi * vi) / mi) / ji) _ ji :=
    (((((hasDerivAt_id' _).sub_const (gi * vi)).const_mul 2).div_const mi).const_sub vi).fun_div (hasDerivAt_id' _) (by positivity)
  rw [hder.deriv]
  field_simp
  ring

/-- The derivative of the inferred drift resistance R with respect to the output conductance g is 2V/(mI). -/
theorem drift_resistance_deriv_output_conductance (ji gi mi vi : ℝ) (hji : 0 < ji) (hgi : 0 < gi) (hmi : 0 < mi) (hvi : 0 < vi) :
    deriv (fun gi ↦ (vi - 2 * (ji - gi * vi) / mi) / ji) gi = 2 * vi / (mi * ji) := by
  have hder : HasDerivAt (fun gi ↦ (vi - 2 * (ji - gi * vi) / mi) / ji) _ gi :=
    ((((((hasDerivAt_id' _).mul_const vi).const_sub ji).const_mul 2).div_const mi).const_sub vi).div_const ji
  rw [hder.deriv]
  ring

/-- The derivative of the inferred drift resistance R with respect to the transconductance m is x/(mI). -/
theorem drift_resistance_deriv_transconductance (ji gi mi vi xf : ℝ) (hji : 0 < ji) (hgi : 0 < gi) (hmi : 0 < mi) (hvi : 0 < vi)
    (exf : xf = 2 * (ji - gi * vi) / mi) :
    deriv (fun mi ↦ (vi - 2 * (ji - gi * vi) / mi) / ji) mi = xf / (mi * ji) := by
  subst exf
  have hder : HasDerivAt (fun mi ↦ (vi - 2 * (ji - gi * vi) / mi) / ji) _ mi :=
    (((hasDerivAt_const _ (2 * (ji - gi * vi))).fun_div (hasDerivAt_id' _) (by positivity)).const_sub vi).div_const ji
  rw [hder.deriv]
  ring

/-- The derivative of the inferred difference V_T − V_G = −x(1 + g/m), with x = 2(I − gV)/m, with respect to the drain current I is −2(m + g)/m². -/
theorem threshold_minus_gate_voltage_deriv_current (ji gi mi vi : ℝ) (hji : 0 < ji) (hgi : 0 < gi) (hmi : 0 < mi) (hvi : 0 < vi) :
    deriv (fun ji ↦ (-(2 * (ji - gi * vi) / mi)) * (1 + gi / mi)) ji = (-2) * (mi + gi) / mi ^ 2 := by
  have hder : HasDerivAt (fun ji ↦ (-(2 * (ji - gi * vi) / mi)) * (1 + gi / mi)) _ ji :=
    ((((hasDerivAt_id' _).sub_const (gi * vi)).const_mul 2).div_const mi).fun_neg.mul_const (1 + gi / mi)
  rw [hder.deriv]
  field_simp

/-- The derivative of the inferred difference V_T − V_G with respect to the output conductance g is 2V(m + g)/m² − x/m. -/
theorem threshold_minus_gate_voltage_deriv_output_conductance (ji gi mi vi xf : ℝ) (hji : 0 < ji) (hgi : 0 < gi) (hmi : 0 < mi) (hvi : 0 < vi)
    (exf : xf = 2 * (ji - gi * vi) / mi) :
    deriv (fun gi ↦ (-(2 * (ji - gi * vi) / mi)) * (1 + gi / mi)) gi = 2 * vi * (mi + gi) / mi ^ 2 - xf / mi := by
  subst exf
  have hder : HasDerivAt (fun gi ↦ (-(2 * (ji - gi * vi) / mi)) * (1 + gi / mi)) _ gi :=
    (((((hasDerivAt_id' _).mul_const vi).const_sub ji).const_mul 2).div_const mi).fun_neg.fun_mul (((hasDerivAt_id' _).div_const mi).const_add 1)
  rw [hder.deriv]
  field_simp
  ring

/-- The derivative of the inferred difference V_T − V_G with respect to the transconductance m is x(m + 2g)/m². -/
theorem threshold_minus_gate_voltage_deriv_transconductance (ji gi mi vi xf : ℝ) (hji : 0 < ji) (hgi : 0 < gi) (hmi : 0 < mi) (hvi : 0 < vi)
    (exf : xf = 2 * (ji - gi * vi) / mi) :
    deriv (fun mi ↦ (-(2 * (ji - gi * vi) / mi)) * (1 + gi / mi)) mi = xf * (mi + 2 * gi) / mi ^ 2 := by
  subst exf
  have hder : HasDerivAt (fun mi ↦ (-(2 * (ji - gi * vi) / mi)) * (1 + gi / mi)) _ mi :=
    ((hasDerivAt_const _ (2 * (ji - gi * vi))).fun_div (hasDerivAt_id' _) (by positivity)).fun_neg.fun_mul (((hasDerivAt_const _ gi).fun_div (hasDerivAt_id' _) (by positivity)).const_add 1)
  rw [hder.deriv]
  field_simp
  ring

end ErrorCoefficientsForTheMosfetParameters
